import Mathlib

/-!
# Amorphisation of silicon by antimony ions: solutions of two rate laws

Antimony ions strike a silicon crystal along a channelling direction and amorphise its near-surface layer. Impacts are random, independent and laterally uniform, and damage does not recover. The variable x is the dose delivered so far (ions per area), and a is the area amorphised per direct impact. An ion channels with probability p times the crystalline area fraction, so p is the channelling probability in the virgin crystal.

Two models are considered. In the first, all ions amorphise by direct impact and by defect-stimulated amorphisation with cross-section s; fds is the amorphous area fraction at dose x. In the second, only unchannelled ions amorphise, by direct impact, striking crystalline points at the layer's average rate; gun is the crystalline area fraction at dose x, and 1 − p·gun is the unchannelled fraction of the beam. The rate laws are model assumptions. Derivatives are with respect to x.
-/

open Real

namespace AmorphisationOfSiliconByAntimonyIons

/-- For positive x, a and s, the amorphous fraction fds = 1 − (a + s)/(s + a·exp((a + s)·x)) satisfies the rate law of direct impact with defect-stimulated amorphisation, d(fds)/dx = (1 − fds)·(a + s·fds). -/
theorem amorphous_fraction_solves_defect_stimulated_law (x a s fds : ℝ) (hx : 0 < x) (ha : 0 < a) (hs : 0 < s)
    (efds : fds = 1 - (a + s) / (s + a * exp ((a + s) * x))) :
    deriv (fun x ↦ 1 - (a + s) / (s + a * exp ((a + s) * x))) x = (1 - fds) * (a + s * fds) := by
  subst efds
  have hder : HasDerivAt (fun x ↦ 1 - (a + s) / (s + a * exp ((a + s) * x))) _ x :=
    ((hasDerivAt_const _ (a + s)).fun_div ((((hasDerivAt_id' _).const_mul (a + s)).exp.const_mul a).const_add s) (by positivity)).const_sub 1
  rw [hder.deriv]
  field_simp
  ring

/-- For positive x, a and p, and where its denominator is nonzero, the crystalline fraction gun = 1/(p + (1 − p)·exp(a·x)) satisfies the rate law for amorphisation by unchannelled ions alone, d(gun)/dx = −a·gun·(1 − p·gun). -/
theorem crystalline_fraction_solves_unchannelled_damage_law (x a p gun : ℝ) (hx : 0 < x) (ha : 0 < a) (hp : 0 < p)
    (hne : p + (1 - p) * exp (a * x) ≠ 0) (egun : gun = 1 / (p + (1 - p) * exp (a * x))) :
    deriv (fun x ↦ 1 / (p + (1 - p) * exp (a * x))) x = (-a) * gun * (1 - p * gun) := by
  subst egun
  have hder : HasDerivAt (fun x ↦ 1 / (p + (1 - p) * exp (a * x))) _ x :=
    (hasDerivAt_const _ 1).fun_div ((((hasDerivAt_id' _).const_mul a).exp.const_mul (1 - p)).const_add p) hne
  rw [hder.deriv]
  field_simp
  ring

end AmorphisationOfSiliconByAntimonyIons
